import Mathlib

/-!
# Source temperature for a given vapour pressure of a liquid precursor

A liquid precursor in a closed vessel is in equilibrium with its own vapour. The vapour is ideal, the liquid's molar volume is neglected, and the molar enthalpy of vaporisation Hm is constant. T is the absolute temperature, Rg the gas constant, and Tn the normal boiling point, at which the vapour pressure p equals pn (1 atm). The Clapeyron equation reads dp/dT = Hm/(T·ΔV), where the molar volume change on vaporisation is ΔV = Rg·T/p.

Sm is the molar entropy of vaporisation at Tn, so Hm = Sm·Tn. Lr stands for ln(pn/p₁), where p₁ is a target vapour pressure below pn, for example 1 torr. The temperature T₁ at which p₁ is reached obeys the integrated equation ln(pn/p₁) = (Sm/Rg)·(Tn/T₁ − 1). The quantities T, Tn, Hm, Rg, pn, Sm and Lr are taken to be positive.
-/

open Real

namespace SourceTemperatureForAGivenVapour

/-- The vapour pressure curve p(T) = pn·exp(−(Hm/Rg)·(1/T − 1/Tn)) satisfies the Clapeyron equation dp/dT = Hm/(T·ΔV) with the ideal-gas molar volume ΔV = Rg·T/p(T). -/
theorem vapour_pressure_curve_satisfies_clapeyron_equation (T Tn Hm Rg pn : ℝ) (hT : 0 < T) (hTn : 0 < Tn) (hHm : 0 < Hm) (hRg : 0 < Rg)
    (hpn : 0 < pn) :
    deriv (fun T ↦ pn * exp ((-(Hm / Rg)) * (1 / T - 1 / Tn))) T = Hm / (T * (Rg * T / (pn * exp ((-(Hm / Rg)) * (1 / T - 1 / Tn))))) := by
  have hder : HasDerivAt (fun T ↦ pn * exp ((-(Hm / Rg)) * (1 / T - 1 / Tn))) _ T :=
    ((((hasDerivAt_const _ 1).fun_div (hasDerivAt_id' _) (by positivity)).sub_const (1 / Tn)).const_mul (-(Hm / Rg))).exp.const_mul pn
  rw [hder.deriv]
  field_simp
  ring

/-- The source temperature T₁ = Tn/(1 + (Rg/Sm)·Lr) solves the integrated equation (Sm/Rg)·(Tn/T₁ − 1) = Lr for the logarithmic pressure ratio Lr. -/
theorem source_temperature_solves_integrated_clapeyron_equation (Tn Rg Sm Lr : ℝ) (hTn : 0 < Tn) (hRg : 0 < Rg) (hSm : 0 < Sm) (hLr : 0 < Lr) :
    Sm / Rg * (Tn / (Tn / (1 + Rg / Sm * Lr)) - 1) = Lr := by
  field_simp
  ring

end SourceTemperatureForAGivenVapour
